import Mathlib

/-!
# Kill-ratio inflation by clustered undetected defects

Each die of an inspected layer carries a Poisson number of defects whose mean varies between dies according to a gamma distribution with mean L and shape a; smaller a means stronger clustering. Inspection captures each defect with probability c, and each defect kills its die with true kill probability k. Capture, kill and other causes of failure are independent. The kill ratio is K = 1 − Y₁/Y₀, where Y₀ and Y₁ are the yields of dies with zero and one captured defect. In this model each additional captured defect raises the expected number of missed defects by b = (1 − c)L/(a + cL), and K = 1 − (1 − k)/(1 + kb). The theorems take these two expressions as given. Their variables are real and assumed positive, and their denominators are nonzero.
-/

open Real

namespace KillRatioInflationByClusteredUndetected

/-- Inserting b = (1 − c)L/(a + cL) into the kill ratio gives K = 1 − (1 − k)(a + cL)/(a + cL + k(1 − c)L). -/
theorem kill_ratio_in_model_parameters (a L c k : ℝ) (ha : 0 < a) (hL : 0 < L) (hc : 0 < c) (hk : 0 < k)
    (hne : 1 + k * ((1 - c) * L / (a + c * L)) ≠ 0) (hne1 : a + c * L + k * (1 - c) * L ≠ 0) :
    1 - (1 - k) / (1 + k * ((1 - c) * L / (a + c * L))) = 1 - (1 - k) * (a + c * L) / (a + c * L + k * (1 - c) * L) := by
  field_simp

/-- The kill ratio minus the true kill probability is K − k = k(1 − k)b/(1 + kb). -/
theorem kill_ratio_excess_in_terms_of_b (b k : ℝ) (hb : 0 < b) (hk : 0 < k) :
    1 - (1 - k) / (1 + k * b) - k = k * (1 - k) * b / (1 + k * b) := by
  field_simp
  ring

/-- In terms of the model parameters, the kill ratio minus the true kill probability is K − k = k(1 − k)(1 − c)L/(a + cL + k(1 − c)L). -/
theorem kill_ratio_excess_in_model_parameters (a L c k : ℝ) (ha : 0 < a) (hL : 0 < L) (hc : 0 < c) (hk : 0 < k)
    (hne : a + c * L + k * (1 - c) * L ≠ 0) :
    1 - (1 - k) * (a + c * L) / (a + c * L + k * (1 - c) * L) - k = k * (1 - k) * (1 - c) * L / (a + c * L + k * (1 - c) * L) := by
  grind

/-- The kill ratio equals the true kill probability k times the factor (1 + b)/(1 + kb). -/
theorem kill_ratio_as_multiple_of_kill_probability (b k : ℝ) (hb : 0 < b) (hk : 0 < k) :
    1 - (1 - k) / (1 + k * b) = k * (1 + b) / (1 + k * b) := by
  field_simp
  ring

/-- For k ≠ 1, the odds K/(1 − K) of the kill ratio equal the true kill odds k/(1 − k) multiplied by 1 + b. -/
theorem kill_ratio_odds_eq_factor_mul_true_odds (b k : ℝ) (hb : 0 < b) (hk : 0 < k) (hne : (1 - k) / (1 + k * b) ≠ 0) (hne1 : 1 - k ≠ 0) :
    (1 - (1 - k) / (1 + k * b)) / ((1 - k) / (1 + k * b)) = (1 + b) * k / (1 - k) := by
  field_simp
  ring

/-- The odds factor 1 + b equals (a + L)/(a + cL). -/
theorem odds_factor_in_model_parameters (a L c : ℝ) (ha : 0 < a) (hL : 0 < L) (hc : 0 < c) :
    1 + (1 - c) * L / (a + c * L) = (a + L) / (a + c * L) := by
  field_simp
  ring

/-- At fixed true kill probability k, the derivative of the kill ratio with respect to b is k(1 − k)/(1 + kb)². -/
theorem deriv_kill_ratio_wrt_b (b k : ℝ) (hb : 0 < b) (hk : 0 < k) :
    deriv (fun b ↦ 1 - (1 - k) / (1 + k * b)) b = k * (1 - k) / (1 + k * b) ^ 2 := by
  have hder : HasDerivAt (fun b ↦ 1 - (1 - k) / (1 + k * b)) _ b :=
    ((hasDerivAt_const _ (1 - k)).fun_div (((hasDerivAt_id' _).const_mul k).const_add 1) (by positivity)).const_sub 1
  rw [hder.deriv]
  ring

/-- At fixed c and L, the derivative of b, the expected extra missed defects per captured defect, with respect to the shape a is −(1 − c)L/(a + cL)². -/
theorem deriv_b_wrt_shape (a L c : ℝ) (ha : 0 < a) (hL : 0 < L) (hc : 0 < c) :
    deriv (fun a ↦ (1 - c) * L / (a + c * L)) a = (-(1 - c)) * L / (a + c * L) ^ 2 := by
  have hder : HasDerivAt (fun a ↦ (1 - c) * L / (a + c * L)) _ a :=
    (hasDerivAt_const _ ((1 - c) * L)).fun_div ((hasDerivAt_id' _).add_const (c * L)) (by positivity)
  rw [hder.deriv]
  ring

/-- At fixed a and L, the derivative of b with respect to the capture probability c is −L(a + L)/(a + cL)². -/
theorem deriv_b_wrt_capture_probability (a L c : ℝ) (ha : 0 < a) (hL : 0 < L) (hc : 0 < c) :
    deriv (fun c ↦ (1 - c) * L / (a + c * L)) c = (-L) * (a + L) / (a + c * L) ^ 2 := by
  have hder : HasDerivAt (fun c ↦ (1 - c) * L / (a + c * L)) _ c :=
    (((hasDerivAt_id' _).const_sub 1).mul_const L).fun_div (((hasDerivAt_id' _).mul_const L).const_add a) (by positivity)
  rw [hder.deriv]
  ring

/-- At fixed a and c, the derivative of b with respect to the mean defect count L is (1 − c)a/(a + cL)². -/
theorem deriv_b_wrt_mean_defect_count (a L c : ℝ) (ha : 0 < a) (hL : 0 < L) (hc : 0 < c) :
    deriv (fun L ↦ (1 - c) * L / (a + c * L)) L = (1 - c) * a / (a + c * L) ^ 2 := by
  have hder : HasDerivAt (fun L ↦ (1 - c) * L / (a + c * L)) _ L :=
    ((hasDerivAt_id' _).const_mul (1 - c)).fun_div (((hasDerivAt_id' _).const_mul c).const_add a) (by positivity)
  rw [hder.deriv]
  ring

end KillRatioInflationByClusteredUndetected
